import Mathlib

/-!
# Beam velocity in a triangular ion-beam scan with amplifier lag

An ion beam is swept across a wafer by a triangular drive of period T1 and nominal speed v1, so its amplitude is v1·T1/4. The deflection is proportional to the output of a linear first-order amplifier with time constant u1, and the scan is in its periodic steady state. With t the time since a reversal, the drive on the forward leg (t ≤ T1/2), expressed as a beam position, is −v1·T1/4 + v1·t. The beam position x and velocity w = dx/dt obey x + u1·w = −v1·T1/4 + v1·t, hence u1·dw/dt + w = v1. Requiring successive legs to be mirror images gives w(t) = v1·(1 − 2·exp(−t/u1)/(1 + k1)), where k1 = exp(−T1/(2·u1)). The theorems take this expression as given, with w1 its value at time t. Derivatives are with respect to time, and t, u1, T1 and v1 are positive.
-/

open Real

namespace BeamVelocityInATriangularIon

/-- The beam velocity w(t) = v1·(1 − 2·exp(−t/u1)/(1 + k1)) satisfies the first-order lag equation u1·dw/dt + w = v1. -/
theorem beam_velocity_satisfies_lag_equation (t u1 T1 v1 k1 w1 : ℝ) (ht : 0 < t) (hu1 : 0 < u1) (hT1 : 0 < T1) (hv1 : 0 < v1)
    (ek1 : k1 = exp ((-T1) / (2 * u1)))
    (ew1 : w1 = v1 * (1 - 2 * exp ((-t) / u1) / (1 + k1))) :
    u1 * deriv (fun t ↦ v1 * (1 - 2 * exp ((-t) / u1) / (1 + exp ((-T1) / (2 * u1))))) t + w1 = v1 := by
  subst ew1 ek1
  have hder : HasDerivAt (fun t ↦ v1 * (1 - 2 * exp ((-t) / u1) / (1 + exp ((-T1) / (2 * u1))))) _ t :=
    (((((hasDerivAt_id' _).fun_neg.div_const u1).exp.const_mul 2).div_const (1 + exp ((-T1) / (2 * u1)))).const_sub 1).const_mul v1
  rw [hder.deriv]
  field_simp
  ring

/-- The beam position x(t) = −v1·T1/4 + v1·t − u1·w(t), the drive minus the lag u1·w(t), has time derivative equal to the beam velocity w1. -/
theorem beam_position_derivative_eq_velocity (t u1 T1 v1 k1 w1 : ℝ) (ht : 0 < t) (hu1 : 0 < u1) (hT1 : 0 < T1) (hv1 : 0 < v1)
    (ek1 : k1 = exp ((-T1) / (2 * u1)))
    (ew1 : w1 = v1 * (1 - 2 * exp ((-t) / u1) / (1 + k1))) :
    deriv (fun t ↦ (-v1) * T1 / 4 + v1 * t - u1 * (v1 * (1 - 2 * exp ((-t) / u1) / (1 + exp ((-T1) / (2 * u1)))))) t = w1 := by
  subst ew1 ek1
  have hder : HasDerivAt (fun t ↦ (-v1) * T1 / 4 + v1 * t - u1 * (v1 * (1 - 2 * exp ((-t) / u1) / (1 + exp ((-T1) / (2 * u1)))))) _ t :=
    (((hasDerivAt_id' _).const_mul v1).const_add ((-v1) * T1 / 4)).fun_sub (((((((hasDerivAt_id' _).fun_neg.div_const u1).exp.const_mul 2).div_const (1 + exp ((-T1) / (2 * u1)))).const_sub 1).const_mul v1).const_mul u1)
  rw [hder.deriv]
  field_simp

end BeamVelocityInATriangularIon
